import Mathlib

/-!
# Kohler and Muggianu extrapolations of the Bi–Sn term in liquid Sn–Bi–Pb

In binary liquid Bi–Sn with Bi mole fraction X, the molar excess Gibbs energy is gbin = X(1−X)[l0 + l1(2X−1)], with composition-independent coefficients l0 and l1. It is modelled as the mean energy of three independently occupied sites. A Bi–Sn pair on sites 1 and 2 has molar energy wa = (l0+l1)/2 if site 3 holds Bi, and wb = (l0−l1)/2 if it holds Sn; configurations without this pair have zero energy.

In the ternary liquid, xa, xb and 1−xa−xb are the Bi, Sn and Pb mole fractions, and ss = xa+xb. Pb on site 3 counts as Bi with weight p and as Sn with weight 1−p: p = 1/2 (Muggianu) or p = xa/(xa+xb) (Kohler). At fixed Bi:Sn ratio, the Kohler–Muggianu difference is proportional to ss²(1−ss) for the molar Gibbs energy and to ss²(2ss−1) for the Pb chemical potential; these forms are taken as given.
-/

open Real

namespace KohlerAndMuggianuExtrapolationsOfThe

/-- With wa = (l0+l1)/2 and wb = (l0−l1)/2, the mean energy 2X(1−X)[X·wa + (1−X)·wb] of the three-site cluster equals the binary excess Gibbs energy gbin, for X > 0. -/
theorem three_site_mean_energy_eq_binary_excess_gibbs_energy (l0 l1 X gbin wa wb : ℝ) (hX : 0 < X)
    (egbin : gbin = X * (1 - X) * (l0 + l1 * (2 * X - 1))) (ewa : wa = (l0 + l1) / 2)
    (ewb : wb = (l0 - l1) / 2) :
    2 * X * (1 - X) * (X * wa + (1 - X) * wb) = gbin := by
  subst ewb ewa egbin
  ring

/-- Weighting the energies (l0+l1)/2 and (l0−l1)/2 equally gives l0/2 as the energy of a Bi–Sn pair with Pb on site 3. -/
theorem muggianu_pair_energy_with_lead_eq_half_l0 (l0 l1 : ℝ) :
    1 / 2 * ((l0 + l1) / 2) + (1 - 1 / 2) * ((l0 - l1) / 2) = l0 / 2 := by
  ring

/-- For positive xa and xb, weighting the energies (l0+l1)/2 and (l0−l1)/2 in the Bi:Sn ratio of the liquid gives [l0 + l1(xa−xb)/(xa+xb)]/2 as the energy of a Bi–Sn pair with Pb on site 3. -/
theorem kohler_pair_energy_with_lead (xa xb l0 l1 : ℝ) (hxa : 0 < xa) (hxb : 0 < xb) :
    xa / (xa + xb) * ((l0 + l1) / 2) + (1 - xa / (xa + xb)) * ((l0 - l1) / 2) = (l0 + l1 * (xa - xb) / (xa + xb)) / 2 := by
  field_simp
  ring

/-- For positive xa and xb, adding the share xa/(xa+xb) of the Pb mole fraction to the Bi mole fraction gives Kohler's binary Bi fraction xa/(xa+xb). -/
theorem proportional_lead_share_gives_kohler_composition (xa xb : ℝ) (hxa : 0 < xa) (hxb : 0 < xb) :
    xa + xa / (xa + xb) * (1 - xa - xb) = xa / (xa + xb) := by
  field_simp
  ring

/-- For ss > 0, the factor ss²(1−ss) of the Kohler–Muggianu difference in molar Gibbs energy has the derivative ss(2−3ss) with respect to ss. -/
theorem deriv_gibbs_energy_difference_factor (ss : ℝ) (hss : 0 < ss) :
    deriv (fun ss ↦ ss ^ 2 * (1 - ss)) ss = ss * (2 - 3 * ss) := by
  have hder : HasDerivAt (fun ss ↦ ss ^ 2 * (1 - ss)) _ ss :=
    ((hasDerivAt_id' _).fun_pow 2).fun_mul ((hasDerivAt_id' _).const_sub 1)
  rw [hder.deriv]
  ring

/-- For ss > 0, the factor ss²(2ss−1) of the Kohler–Muggianu difference in the chemical potential of Pb has the derivative 2ss(3ss−1) with respect to ss. -/
theorem deriv_lead_chemical_potential_difference_factor (ss : ℝ) (hss : 0 < ss) :
    deriv (fun ss ↦ ss ^ 2 * (2 * ss - 1)) ss = 2 * ss * (3 * ss - 1) := by
  have hder : HasDerivAt (fun ss ↦ ss ^ 2 * (2 * ss - 1)) _ ss :=
    ((hasDerivAt_id' _).fun_pow 2).fun_mul (((hasDerivAt_id' _).const_mul 2).sub_const 1)
  rw [hder.deriv]
  ring

end KohlerAndMuggianuExtrapolationsOfThe
